import Mathlib

/-!
# Emission rates and net generation rate of a single semiconductor interface state

A state of energy E at a semiconductor–dielectric interface is empty or holds one electron. It exchanges carriers with nondegenerate bands only by capture and thermal emission. The electron and hole volume densities at the interface are nsurf and psurf, ni is the intrinsic density, and cn and cp are the capture coefficients. An empty state captures electrons at rate cn·nsurf and emits holes at rate ep. A filled state captures holes at rate cp·psurf and emits electrons at rate en. The occupancy f (fstart in the theorems) obeys df/dt = (cn·nsurf+ep)(1−f) − (en+cp·psurf)f. Write Λ = cn·nsurf+cp·psurf+en+ep.

With intrinsic level Ei, Fermi level EF and thermal energy kT, the reduced energies are x = (E−Ei)/kT and xF = (EF−Ei)/kT. In equilibrium, nsurf = ni·exp(xF), psurf = ni·exp(−xF), f = 1/(1+exp(x−xF)), and each emission process balances its reverse capture.
-/

open Real

namespace EmissionRatesAndNetGenerationRate

/-- With the equilibrium electron density and the Fermi occupancy f, the detailed-balance expression cn·nsurf·(1−f)/f for the electron emission rate equals cn·ni·exp(x), which does not contain the Fermi level. -/
theorem electron_emission_rate_from_detailed_balance (cn ni x xF : ℝ) (hcn : 0 < cn) (hni : 0 < ni) :
    cn * ni * exp xF * (1 - 1 / (1 + exp (x - xF))) * (1 + exp (x - xF)) = cn * ni * exp x := by
  simp only [Real.exp_add, Real.exp_sub, Real.exp_neg]
  field_simp
  ring

/-- With the equilibrium hole density and the Fermi occupancy f, the detailed-balance expression cp·psurf·f/(1−f) for the hole emission rate equals cp·ni·exp(−x), which does not contain the Fermi level. -/
theorem hole_emission_rate_from_detailed_balance (cp ni x xF : ℝ) (hcp : 0 < cp) (hni : 0 < ni) (hne : 1 - 1 / (1 + exp (x - xF)) ≠ 0) :
    cp * ni * exp (-xF) * (1 / (1 + exp (x - xF))) / (1 - 1 / (1 + exp (x - xF))) = cp * ni * exp (-x) := by
  simp only [Real.exp_add, Real.exp_sub, Real.exp_neg]
  field_simp
  ring

/-- The derivative of the right-hand side of the rate equation with respect to the occupancy is −Λ, minus the sum of the four capture and emission rates, at every occupancy. -/
theorem occupancy_rate_slope_eq_neg_total_rate (cn cp nsurf psurf en ep fstart : ℝ) (hcn : 0 < cn) (hcp : 0 < cp) (hnsurf : 0 < nsurf)
    (hpsurf : 0 < psurf) (hen : 0 < en) (hep : 0 < ep) :
    deriv (fun fstart ↦ (cn * nsurf + ep) * (1 - fstart) - (en + cp * psurf) * fstart) fstart = -(cn * nsurf + cp * psurf + en + ep) := by
  have hder : HasDerivAt (fun fstart ↦ (cn * nsurf + ep) * (1 - fstart) - (en + cp * psurf) * fstart) _ fstart :=
    (((hasDerivAt_id' _).const_sub 1).const_mul (cn * nsurf + ep)).fun_sub ((hasDerivAt_id' _).const_mul (en + cp * psurf))
  rw [hder.deriv]
  ring

/-- At the occupancy f = (cn·nsurf+ep)/Λ, the rate of filling by electron capture and hole emission equals the rate of emptying by electron emission and hole capture. -/
theorem filling_equals_emptying_at_stationary_occupancy (cn cp nsurf psurf en ep : ℝ) (hcn : 0 < cn) (hcp : 0 < cp) (hnsurf : 0 < nsurf)
    (hpsurf : 0 < psurf) (hen : 0 < en) (hep : 0 < ep) :
    (cn * nsurf + ep) * (1 - (cn * nsurf + ep) / (cn * nsurf + cp * psurf + en + ep)) = (en + cp * psurf) * (cn * nsurf + ep) / (cn * nsurf + cp * psurf + en + ep) := by
  field_simp
  ring

/-- At the stationary occupancy f = (cn·nsurf+ep)/Λ, electron emission minus electron capture, en·f − cn·nsurf·(1−f), equals the Shockley–Read–Hall rate (en·ep − cn·cp·nsurf·psurf)/Λ. -/
theorem stationary_net_electron_rate_eq_shockley_read_hall (cn cp nsurf psurf en ep : ℝ) (hcn : 0 < cn) (hcp : 0 < cp) (hnsurf : 0 < nsurf)
    (hpsurf : 0 < psurf) (hen : 0 < en) (hep : 0 < ep) :
    en * (cn * nsurf + ep) / (cn * nsurf + cp * psurf + en + ep) - cn * nsurf * (1 - (cn * nsurf + ep) / (cn * nsurf + cp * psurf + en + ep)) = (en * ep - cn * cp * nsurf * psurf) / (cn * nsurf + cp * psurf + en + ep) := by
  field_simp
  ring

/-- At the stationary occupancy f = (cn·nsurf+ep)/Λ, hole emission minus hole capture, ep·(1−f) − cp·psurf·f, equals the same Shockley–Read–Hall rate (en·ep − cn·cp·nsurf·psurf)/Λ. -/
theorem stationary_net_hole_rate_eq_shockley_read_hall (cn cp nsurf psurf en ep : ℝ) (hcn : 0 < cn) (hcp : 0 < cp) (hnsurf : 0 < nsurf)
    (hpsurf : 0 < psurf) (hen : 0 < en) (hep : 0 < ep) :
    ep * (1 - (cn * nsurf + ep) / (cn * nsurf + cp * psurf + en + ep)) - cp * psurf * (cn * nsurf + ep) / (cn * nsurf + cp * psurf + en + ep) = (en * ep - cn * cp * nsurf * psurf) / (cn * nsurf + cp * psurf + en + ep) := by
  field_simp
  ring

end EmissionRatesAndNetGenerationRate
